import Mathlib

/-!
# Facet polynomials and autocorrelations of three-facet Josephson junctions

A Josephson junction consists of three facets of equal width a. They have constant, real, field-independent supercurrent densities (J₀, J₁, J₂), counted from the left; a negative value marks a π facet. The current–phase relation is sinusoidal, and the applied field imposes a phase linear in position with gradient β. The critical current then obeys I_c² = S²·P(w)·P(1/w), where S = 2 sin(βa/2)/β, w = exp(iβa), and P(w) = J₀ + J₁w + J₂w² is the facet polynomial. The coefficient of wᵐ and of w⁻ᵐ in P(w)·P(1/w) is the autocorrelation Aₘ = Σₖ JₖJₖ₊ₘ.

The theorems are algebraic identities for the model profiles (−3, 4, 4), (6, 1, −2) and (1, 3, 1), in an arbitrary unit. In them, w is the argument of the facet polynomial, taken as a positive real number instead of the complex phase factor.
-/

open Real

namespace FacetPolynomialsAndAutocorrelationsOfThree

/-- For real w > 0, the facet polynomial of the profile (−3, 4, 4), which has a π facet at the left end, factors as (2w − 1)(2w + 3). -/
theorem pi_facet_polynomial_factorization (w : ℝ) (hw : 0 < w) :
    (2 * w - 1) * (2 * w + 3) = (-3) + 4 * w + 4 * w ^ 2 := by
  ring

/-- For real w > 0, the product (2 − w)(2w + 3), in which 2 − w replaces the factor 2w − 1, is the facet polynomial of the profile (6, 1, −2). -/
theorem replacing_factor_gives_partner_polynomial (w : ℝ) (hw : 0 < w) :
    (2 - w) * (2 * w + 3) = 6 + w - 2 * w ^ 2 := by
  ring

/-- For the profile (−3, 4, 4) and real w > 0, the product P(w)·P(1/w) expands with the autocorrelation coefficients (A₀, A₁, A₂) = (41, 4, −12). -/
theorem pi_facet_profile_autocorrelation (w : ℝ) (hw : 0 < w) :
    ((-3) + 4 * w + 4 * w ^ 2) * ((-3) + 4 / w + 4 / w ^ 2) = 41 + 4 * (w + 1 / w) - 12 * (w ^ 2 + 1 / w ^ 2) := by
  field_simp
  ring

/-- For the profile (6, 1, −2) and real w > 0, the product P(w)·P(1/w) expands with the same autocorrelation coefficients (A₀, A₁, A₂) = (41, 4, −12). -/
theorem partner_profile_autocorrelation (w : ℝ) (hw : 0 < w) :
    (6 + w - 2 * w ^ 2) * (6 + 1 / w - 2 / w ^ 2) = 41 + 4 * (w + 1 / w) - 12 * (w ^ 2 + 1 / w ^ 2) := by
  field_simp
  ring

/-- For real w > 0, the facet polynomial 1 + 3w + w² of the even profile (1, 3, 1) is the product of the linear factors w − (−3 + √5)/2 and w − (−3 − √5)/2. -/
theorem even_profile_polynomial_factorization (w : ℝ) (hw : 0 < w) :
    (w - ((-3) + √5) / 2) * (w - ((-3) - √5) / 2) = 1 + 3 * w + w ^ 2 := by
  grind

end FacetPolynomialsAndAutocorrelationsOfThree
